import Mathlib

/-!
# Percolation on a chain: identities for the errors of an atomic wire's parameters

An atomic wire is modelled as a chain of sites with spacing a, each occupied independently with probability p; q = 1−p. In the theorems, x is p and log is the natural logarithm. The cluster containing a given occupied site has mean size S = (1+p)/q. The correlation length, in site spacings, is ξ = −1/log p.

From M segments (maximal runs of occupied sites) with mean size m₁ and mean squared size m₂, one estimates p by p̃ = m₂/m₁²−1 and a by ã = 2am₁−am₂/m₁, using measured lengths. With X = qm₁−1 and Z = q²m₂−(1+p), the first-order sampling errors are δp̃ = Z−2(1+p)X and δã/a = ((3+p)X−Z)/q. These expressions are taken as given, as are the expectations M⟨X²⟩ = p, M⟨XZ⟩ = p(3+p) and M⟨Z²⟩ = p(1+p)(9+p), which follow from the geometric distribution of segment sizes.
-/

open Real

namespace PercolationOnAChainIdentitiesFor

/-- For p > 0, the expression (1+p)[(9+p) − 4(3+p) + 4(1+p)] for M⟨(δp̃)²⟩/p, the scaled first-order variance of the occupation probability estimated from segments alone, equals (1+p)². -/
theorem occupation_estimate_variance_factor (x : ℝ) (hx : 0 < x) :
    (1 + x) * (9 + x - 4 * (3 + x) + 4 * (1 + x)) = (1 + x) ^ 2 := by
  ring

/-- For p > 0, the expression (1+p)(9+p) − (3+p)² for Mq²⟨(δã/a)²⟩/p, the scaled first-order relative sampling variance of the site spacing estimated from segments alone, equals 4p. -/
theorem spacing_estimate_variance_factor (x : ℝ) (hx : 0 < x) :
    (1 + x) * (9 + x) - (3 + x) ^ 2 = 4 * x := by
  ring

/-- For p > 0 and p ≠ 1, the mean cluster size S = (1+p)/(1−p) has the derivative dS/dp = 2/(1−p)². -/
theorem deriv_mean_cluster_size (x : ℝ) (hx : 0 < x) (hne : 1 - x ≠ 0) (hne1 : (1 - x) ^ 2 ≠ 0) :
    deriv (fun x ↦ (1 + x) / (1 - x)) x = 2 / (1 - x) ^ 2 := by
  have hder : HasDerivAt (fun x ↦ (1 + x) / (1 - x)) _ x :=
    ((hasDerivAt_id' _).const_add 1).fun_div ((hasDerivAt_id' _).const_sub 1) hne
  rw [hder.deriv]
  ring

/-- For p > 0 and log p ≠ 0, the correlation length ξ = −1/log p has the derivative dξ/dp = (1/log p)²/p, that is, ξ²/p. -/
theorem deriv_correlation_length (x : ℝ) (hx : 0 < x) (hne : log x ≠ 0) :
    deriv (fun x ↦ (-1) / log x) x = (1 / log x) ^ 2 / x := by
  have hder : HasDerivAt (fun x ↦ (-1) / log x) _ x :=
    (hasDerivAt_const _ (-1)).fun_div ((hasDerivAt_id' _).log (by positivity)) hne
  rw [hder.deriv]
  ring

end PercolationOnAChainIdentitiesFor
